import Mathlib

/-!
# Etching an implanted oxide: initial condition and sensitivity of the lasting extra depth

A planar etch front moves into a thick ion-implanted oxide. Its depth z below the original surface is assumed to obey dz/dt = R₀[1 + Ap·exp(−z/Lp)] with z(0) = 0, where R₀ is the etch rate of undamaged oxide. Lp > 0 is the depth over which the rate enhancement falls by a factor e, and Ap > 0 is the dimensionless enhancement at the surface, where the rate is R₀(1 + Ap).

Separating variables gives R₀t = Lp·ln[(exp(z/Lp) + Ap)/(1 + Ap)], where R₀t is the depth etched in undamaged oxide in the same time t. At long times the extra depth z − R₀t tends to Δ∞ = Lp·ln(1 + Ap). The theorems take these two expressions as given; log denotes the natural logarithm.
-/

open Real

namespace EtchingAnImplantedOxideInitialCondition

/-- The expression Lp·ln[(exp(z/Lp) + Ap)/(1 + Ap)] for R₀t is zero at depth z = 0, in agreement with the initial condition. -/
theorem etch_time_expression_vanishes_at_surface (Lp Ap : ℝ) (hLp : 0 < Lp) (hAp : 0 < Ap) :
    Lp * log ((exp (0 / Lp) + Ap) / (1 + Ap)) = 0 := by
  norm_num

/-- At fixed Lp, Ap times the derivative of the lasting extra depth Δ∞ = Lp·ln(1 + Ap) with respect to Ap equals Ap·Lp/(1 + Ap). -/
theorem lasting_extra_depth_sensitivity_to_surface_enhancement (Lp Ap : ℝ) (hLp : 0 < Lp) (hAp : 0 < Ap) :
    Ap * deriv (fun Ap ↦ Lp * log (1 + Ap)) Ap = Ap * Lp / (1 + Ap) := by
  have hder : HasDerivAt (fun Ap ↦ Lp * log (1 + Ap)) _ Ap :=
    (((hasDerivAt_id' _).const_add 1).log (by positivity)).const_mul Lp
  rw [hder.deriv]
  ring

end EtchingAnImplantedOxideInitialCondition
